import Mathlib

/-!
# Hole gas at the interface of undoped Ga-polar GaN on AlGaN

Undoped Ga-polar GaN of thickness t lies on thick, field-free AlGaN, with field-free space above. Holes form a sheet of number density p per area at the interface valence-band edge; confinement, filling and thermal energy are neglected. Surface states pin the Fermi level.

q is the elementary charge, ep the GaN permittivity along the polar axis, G its band gap (an energy) and b its surface electron barrier (a voltage). PG and PA are the zero-field polarisations of GaN and AlGaN, measured towards the surface, and s = PG − PA > 0; the interface carries the bound charge −s per area.

By Gauss's law, the GaN field towards the surface is F = (q·p − (PG − PA))/ep, and the surface states hold the charge −(ep·F + PG) per area. Above the threshold thickness ep·(G/q − b)/s, the model gives p = (s − ep·(G/q − b)/t)/q.
-/

open Real

namespace HoleGasAtTheInterfaceOf

/-- The charge per area in the surface states, −(ep·F + PG) with F = (q·p − (PG − PA))/ep, and the hole charge per area q·p add up to −PA, whatever the hole density p > 0. -/
theorem surface_charge_plus_hole_charge_eq_neg_algan_polarisation (q ep p PG PA : ℝ) (hq : 0 < q) (hep : 0 < ep) (hp : 0 < p) :
    (-(ep * ((q * p - (PG - PA)) / ep) + PG)) + q * p = -PA := by
  field_simp
  ring

/-- The energy per area for moving p electrons per area from the interface valence edge to the surface states is taken as the transfer cost p·(G − q·b) plus the field energy t·(s − q·p)²/(2·ep). Its derivative with respect to p is G − q·b − q·t·(s − q·p)/ep. -/
theorem deriv_transfer_energy_wrt_hole_density (q ep s t G b p : ℝ) (hq : 0 < q) (hep : 0 < ep) (hs : 0 < s) (ht : 0 < t) (hG : 0 < G)
    (hb : 0 < b) (hp : 0 < p) :
    deriv (fun p ↦ p * (G - q * b) + t * (s - q * p) ^ 2 / (2 * ep)) p = G - q * b - q * t * (s - q * p) / ep := by
  have hder : HasDerivAt (fun p ↦ p * (G - q * b) + t * (s - q * p) ^ 2 / (2 * ep)) _ p :=
    ((hasDerivAt_id' _).mul_const (G - q * b)).fun_add ((((((hasDerivAt_id' _).const_mul q).const_sub s).fun_pow 2).const_mul t).div_const (2 * ep))
  rw [hder.deriv]
  ring

/-- The above-threshold expression for the hole density, (s − ep·(G/q − b)/t)/q, has the derivative ep/(q·t) with respect to the surface electron barrier b. -/
theorem deriv_hole_density_wrt_surface_barrier (q ep s t G b : ℝ) (hq : 0 < q) (hep : 0 < ep) (hs : 0 < s) (ht : 0 < t) (hG : 0 < G)
    (hb : 0 < b) :
    deriv (fun b ↦ (s - ep * (G / q - b) / t) / q) b = ep / (q * t) := by
  have hder : HasDerivAt (fun b ↦ (s - ep * (G / q - b) / t) / q) _ b :=
    (((((hasDerivAt_id' _).const_sub (G / q)).const_mul ep).div_const t).const_sub s).div_const q
  rw [hder.deriv]
  ring

end HoleGasAtTheInterfaceOf
